import Mathlib

/-!
# Finger geometry and surface recombination error in a 4H-SiC bipolar transistor

In a 4H-SiC npn transistor, electrons recombine on the base surface beside the emitter. In the model used here, the reciprocal of the common-emitter gain is linear in the ratio of emitter perimeter to emitter area. The slope of this line is v = s·L·W/D, where s is the surface recombination velocity, L the effective length of the recombining surface, W the base width and D the electron diffusion coefficient in the base. Hence s·L = v·D/W. The emitter fingers are rectangles of width wf and length lf. The relative standard deviations of v, D and W are e1, e2 and e3, and the errors of these three quantities are taken as independent.
-/

open Real

namespace FingerGeometryAndSurfaceRecombinationError

/-- The ratio of perimeter to area of a rectangular emitter finger is the sum of 2/wf and 2/lf. -/
theorem finger_perimeter_div_area (wf lf : ℝ) (hwf : 0 < wf) (hlf : 0 < lf) :
    2 * (wf + lf) / (wf * lf) = 2 / wf + 2 / lf := by
  field_simp
  ring

/-- The first-order variance of the surface product v·D/W, formed from its partial derivatives with respect to v, D and W, equals the square of the product times the sum of the squared relative standard deviations. -/
theorem surface_product_variance_first_order (D W v e1 e2 e3 : ℝ) (hD : 0 < D) (hW : 0 < W) (hv : 0 < v) (he1 : 0 < e1) (he2 : 0 < e2)
    (he3 : 0 < e3) :
    (e1 * v * deriv (fun v ↦ v * D / W) v) ^ 2 + (e2 * D * deriv (fun D ↦ v * D / W) D) ^ 2 + (e3 * W * deriv (fun W ↦ v * D / W) W) ^ 2 = (v * D / W) ^ 2 * (e1 ^ 2 + e2 ^ 2 + e3 ^ 2) := by
  have hder1 : HasDerivAt (fun v ↦ v * D / W) _ v :=
    ((hasDerivAt_id' _).mul_const D).div_const W
  have hder2 : HasDerivAt (fun D ↦ v * D / W) _ D :=
    ((hasDerivAt_id' _).const_mul v).div_const W
  have hder3 : HasDerivAt (fun W ↦ v * D / W) _ W :=
    (hasDerivAt_const _ (v * D)).fun_div (hasDerivAt_id' _) (by positivity)
  rw [hder1.deriv, hder2.deriv, hder3.deriv]
  field_simp
  ring

end FingerGeometryAndSurfaceRecombinationError
